import Mathlib

/-!
# Sensitivity of Rashba coefficient and nodal-ring velocity to measured data

Two bulk band models have a ring in wave-vector space: a ring of band minima from the Rashba term α(k_xσ_y − k_yσ_x), with the Fermi level below the branch crossing, and a ring of nodes with energies ±ħ√(v₁²(k − k₀)² + v₂²k_z²), k₀ being the ring radius. Quantum oscillations have the frequencies fo and fi for the outer and inner circular orbits at k_z = 0, whose radii follow from Onsager's relation. The electron density is nn, counted in the upper band for the nodal ring. For the Rashba model, gg is the constant density of states below the crossing, and als = (α/4)√(2e/ħ). For the nodal ring, gg is the slope of the density of states against energy, and v1s = v₁√(eħ/2). Here e is the elementary charge. The relative sensitivity of y to x means (x/y)·∂y/∂x.
-/

open Real

namespace SensitivityOfRashbaCoefficientAndNodal

/-- The relative sensitivity of the scaled Rashba coefficient als to the outer-orbit frequency fo is (√fo/2)·(1/(√fo + √fi) − 2/(√fo − √fi)). -/
theorem rashba_coefficient_sensitivity_to_outer_frequency (fo fi nn gg als : ℝ) (hfo : 0 < fo) (hfi : 0 < fi) (hnn : 0 < nn) (hgg : 0 < gg)
    (hne : (√fo - √fi) ^ 2 ≠ 0) (hne1 : als ≠ 0) (hne2 : √fo - √fi ≠ 0)
    (eals : als = nn / gg * (√fo + √fi) / (√fo - √fi) ^ 2) :
    deriv (fun fo ↦ nn / gg * (√fo + √fi) / (√fo - √fi) ^ 2) fo * fo / als = √fo / 2 * (1 / (√fo + √fi) - 2 / (√fo - √fi)) := by
  subst eals
  have hder : HasDerivAt (fun fo ↦ nn / gg * (√fo + √fi) / (√fo - √fi) ^ 2) _ fo :=
    ((((hasDerivAt_id' _).sqrt (by positivity)).add_const (√fi)).const_mul (nn / gg)).fun_div ((((hasDerivAt_id' _).sqrt (by positivity)).sub_const (√fi)).fun_pow 2) hne
  rw [hder.deriv]
  field_simp
  rw [Real.sq_sqrt (by positivity)]
  ring

/-- The relative sensitivity of the scaled Rashba coefficient als to the inner-orbit frequency fi is (√fi/2)·(1/(√fo + √fi) + 2/(√fo − √fi)). -/
theorem rashba_coefficient_sensitivity_to_inner_frequency (fo fi nn gg als : ℝ) (hfo : 0 < fo) (hfi : 0 < fi) (hnn : 0 < nn) (hgg : 0 < gg)
    (hne : (√fo - √fi) ^ 2 ≠ 0) (hne1 : als ≠ 0) (hne2 : √fo - √fi ≠ 0)
    (eals : als = nn / gg * (√fo + √fi) / (√fo - √fi) ^ 2) :
    deriv (fun fi ↦ nn / gg * (√fo + √fi) / (√fo - √fi) ^ 2) fi * fi / als = √fi / 2 * (1 / (√fo + √fi) + 2 / (√fo - √fi)) := by
  subst eals
  have hder : HasDerivAt (fun fi ↦ nn / gg * (√fo + √fi) / (√fo - √fi) ^ 2) _ fi :=
    ((((hasDerivAt_id' _).sqrt (by positivity)).const_add (√fo)).const_mul (nn / gg)).fun_div ((((hasDerivAt_id' _).sqrt (by positivity)).const_sub (√fo)).fun_pow 2) hne
  rw [hder.deriv]
  field_simp
  rw [Real.sq_sqrt (by positivity)]
  ring

/-- The relative sensitivity of the scaled radial velocity v1s of the nodal ring to the outer-orbit frequency fo is −√fo/(2(√fo − √fi)). -/
theorem nodal_ring_radial_velocity_sensitivity_to_outer_frequency (fo fi nn gg v1s : ℝ) (hfo : 0 < fo) (hfi : 0 < fi) (hnn : 0 < nn) (hgg : 0 < gg)
    (hne : √fo - √fi ≠ 0) (hne1 : v1s ≠ 0) (hne2 : 2 * (√fo - √fi) ≠ 0)
    (ev1s : v1s = √(2 * nn / gg) / (√fo - √fi)) :
    deriv (fun fo ↦ √(2 * nn / gg) / (√fo - √fi)) fo * fo / v1s = (-√fo) / (2 * (√fo - √fi)) := by
  subst ev1s
  have hder : HasDerivAt (fun fo ↦ √(2 * nn / gg) / (√fo - √fi)) _ fo :=
    (hasDerivAt_const _ (√(2 * nn / gg))).fun_div (((hasDerivAt_id' _).sqrt (by positivity)).sub_const (√fi)) hne
  rw [hder.deriv]
  field_simp
  rw [Real.sq_sqrt (by positivity)]
  ring

/-- The relative sensitivity of the scaled radial velocity v1s of the nodal ring to the electron density nn is 1/2. -/
theorem nodal_ring_radial_velocity_sensitivity_to_electron_density (fo fi nn gg v1s : ℝ) (hfo : 0 < fo) (hfi : 0 < fi) (hnn : 0 < nn) (hgg : 0 < gg)
    (hne : √fo - √fi ≠ 0) (hne1 : v1s ≠ 0) (ev1s : v1s = √(2 * nn / gg) / (√fo - √fi)) :
    deriv (fun nn ↦ √(2 * nn / gg) / (√fo - √fi)) nn * nn / v1s = 1 / 2 := by
  subst ev1s
  have hder : HasDerivAt (fun nn ↦ √(2 * nn / gg) / (√fo - √fi)) _ nn :=
    ((((hasDerivAt_id' _).const_mul 2).div_const gg).sqrt (by positivity)).div_const (√fo - √fi)
  rw [hder.deriv]
  grind

end SensitivityOfRashbaCoefficientAndNodal
